import Mathlib

/-!
# Halogen Balance and Etch Depth in Atomic Layer Etching

In a cycle of atomic layer etching, halogen X₂ adsorbs dissociatively on a solid of atoms M, filling two vacant sites whose occupations are taken as independent. The halogen then leaves in molecules MXₓ, each taking one M atom; no M is lost otherwise. The etch depth is the adsorbed halogen per area divided by x times the number of M atoms per volume.

For removal, y is the initial halogen number per area, k the second-order rate constant and t the removal time. n2 and n4 are the numbers of MX₂ and MX₄ molecules leaving per area. For adsorption from a bare surface, t is the dose time, w the initial rate of rise of the coverage, and u = w·t the dimensionless dose. On a diamond-structure (100) face, a is the lattice parameter, b the number of halogen sites per top-layer atom, theta the occupied fraction of sites.
-/

open Real

namespace HalogenBalanceAndEtchDepthIn

/-- The remaining halogen density y/(1 + k·y·t) has a time derivative equal to −k times its square. It thus obeys the second-order rate law for removal. -/
theorem halogen_density_satisfies_second_order_removal (k t y : ℝ) (hk : 0 < k) (ht : 0 < t) (hy : 0 < y) :
    deriv (fun t ↦ y / (1 + k * y * t)) t = (-k) * (y / (1 + k * y * t)) ^ 2 := by
  have hder : HasDerivAt (fun t ↦ y / (1 + k * y * t)) _ t :=
    (hasDerivAt_const _ y).fun_div (((hasDerivAt_id' _).const_mul (k * y)).const_add 1) (by positivity)
  rw [hder.deriv]
  field_simp
  ring

/-- For a mixture of MX₂ and MX₄, let the fraction of halogen leaving in each product be divided by its halogen atoms per molecule. The sum of these quotients, times the total halogen leaving per area, is the number of product molecules per area. -/
theorem product_molecules_from_halogen_fractions (n2 n4 : ℝ) (hn2 : 0 < n2) (hn4 : 0 < n4) :
    (2 * n2 + 4 * n4) * (2 * n2 / (2 * n2 + 4 * n4) / 2 + 4 * n4 / (2 * n2 + 4 * n4) / 4) = n2 + n4 := by
  field_simp

/-- The coverage w·t/(1 + w·t) grows at a rate equal to w times the square of the vacant fraction of sites. -/
theorem coverage_satisfies_two_site_adsorption (t w : ℝ) (ht : 0 < t) (hw : 0 < w) :
    deriv (fun t ↦ w * t / (1 + w * t)) t = w * (1 - w * t / (1 + w * t)) ^ 2 := by
  have hder : HasDerivAt (fun t ↦ w * t / (1 + w * t)) _ t :=
    ((hasDerivAt_id' _).const_mul w).fun_div (((hasDerivAt_id' _).const_mul w).const_add 1) (by positivity)
  rw [hder.deriv]
  field_simp
  ring

/-- Doubling the dimensionless dose u multiplies the coverage u/(1 + u) by 2(1 + u)/(1 + 2u). -/
theorem coverage_ratio_on_doubling_dose (u : ℝ) (hu : 0 < u) :
    2 * u / (1 + 2 * u) / (u / (1 + u)) = 2 * (1 + u) / (1 + 2 * u) := by
  field_simp

/-- With 2b/a² halogen sites per area and 8/a³ atoms per volume, the etch depth per cycle is b·theta/x times the layer spacing a/4. -/
theorem etch_depth_on_diamond_100_face (theta x a b : ℝ) (htheta : 0 < theta) (hx : 0 < x) (ha : 0 < a) (hb : 0 < b) :
    theta * (b * 2 / a ^ 2) / (x * 8 / a ^ 3) = b * theta / x * a / 4 := by
  field_simp
  ring

end HalogenBalanceAndEtchDepthIn
